import Mathlib

/-!
# Coverage and isotope effects in Langmuir–Hinshelwood rates

Hydrogen adsorbs as atoms and a gas A as whole molecules on equivalent sites of a metal film, in equilibrium and without interactions. Adsorbed A and H react at the rate k·a·√(KP)/(1 + a + √(KP))² per site. Here k is the rate constant, K the adsorption equilibrium constant of hydrogen, P its partial pressure, a the adsorption equilibrium constant of A times its partial pressure, and cov the fraction of sites holding a hydrogen adatom. For a change from D₂ to H₂, s is √(K_H/K_D), and tc is the deuterium coverage before the change.

In ammonia formation limited by N₂ dissociation on two empty sites, y and z are the numbers of sites with N and with NH, each divided by the number of empty sites. The rate, divided by its rate constant and the N₂ pressure, is 1/(1 + y + z)².
-/

open Real

namespace CoverageAndIsotopeEffectsInLangmuir

/-- The derivative of the logarithm of the rate with respect to ln K, at fixed k, a and P, is ½ minus the hydrogen coverage. -/
theorem log_rate_sensitivity_to_hydrogen_adsorption_constant (a K P k cov : ℝ) (ha : 0 < a) (hK : 0 < K) (hP : 0 < P) (hk : 0 < k)
    (ecov : cov = √(K * P) / (1 + a + √(K * P))) :
    K * deriv (fun K ↦ log (k * a * √(K * P) / (1 + a + √(K * P)) ^ 2)) K = 1 / 2 - cov := by
  subst ecov
  have hder : HasDerivAt (fun K ↦ log (k * a * √(K * P) / (1 + a + √(K * P)) ^ 2)) _ K :=
    (((((hasDerivAt_id' _).mul_const P).sqrt (by positivity)).const_mul (k * a)).fun_div (((((hasDerivAt_id' _).mul_const P).sqrt (by positivity)).const_add (1 + a)).fun_pow 2) (by positivity)).log (by positivity)
  rw [hder.deriv]
  field_simp
  rw [Real.sq_sqrt (by positivity)]
  ring

/-- The reaction order in hydrogen, which is the derivative of the logarithm of the rate with respect to ln P at fixed k, a and K, is ½ minus the hydrogen coverage. -/
theorem reaction_order_in_hydrogen (a K P k cov : ℝ) (ha : 0 < a) (hK : 0 < K) (hP : 0 < P) (hk : 0 < k)
    (ecov : cov = √(K * P) / (1 + a + √(K * P))) :
    P * deriv (fun P ↦ log (k * a * √(K * P) / (1 + a + √(K * P)) ^ 2)) P = 1 / 2 - cov := by
  subst ecov
  have hder : HasDerivAt (fun P ↦ log (k * a * √(K * P) / (1 + a + √(K * P)) ^ 2)) _ P :=
    (((((hasDerivAt_id' _).const_mul K).sqrt (by positivity)).const_mul (k * a)).fun_div (((((hasDerivAt_id' _).const_mul K).sqrt (by positivity)).const_add (1 + a)).fun_pow 2) (by positivity)).log (by positivity)
  rw [hder.deriv]
  field_simp
  rw [Real.sq_sqrt (by positivity)]
  ring

/-- The derivative of the hydrogen coverage with respect to ln K, at fixed a and P, is half the product of the coverage and one minus the coverage. -/
theorem hydrogen_coverage_slope_in_log_adsorption_constant (a K P cov : ℝ) (ha : 0 < a) (hK : 0 < K) (hP : 0 < P)
    (ecov : cov = √(K * P) / (1 + a + √(K * P))) :
    K * deriv (fun K ↦ √(K * P) / (1 + a + √(K * P))) K = cov * (1 - cov) / 2 := by
  subst ecov
  have hder : HasDerivAt (fun K ↦ √(K * P) / (1 + a + √(K * P))) _ K :=
    (((hasDerivAt_id' _).mul_const P).sqrt (by positivity)).fun_div ((((hasDerivAt_id' _).mul_const P).sqrt (by positivity)).const_add (1 + a)) (by positivity)
  rw [hder.deriv]
  grind

/-- If the deuterium coverage is 1/(1 + √s), the adsorption factor s/(1 − tc + tc·s)² in the ratio of the H₂ rate to the D₂ rate equals 1. -/
theorem adsorption_isotope_factor_eq_one (s tc : ℝ) (hs : 0 < s) (hne : (1 - tc + tc * s) ^ 2 ≠ 0) (etc : tc = 1 / (1 + √s)) :
    s / (1 - tc + tc * s) ^ 2 = 1 := by
  subst etc
  grind

/-- If the deuterium coverage is 1/(1 + √s), then this coverage and the coverage s·tc/(1 − tc + tc·s) in the run with H₂ add up to 1. -/
theorem coverages_of_both_isotopes_sum_to_one (s tc : ℝ) (hs : 0 < s) (hne : 1 - tc + tc * s ≠ 0) (etc : tc = 1 / (1 + √s)) :
    s * tc / (1 - tc + tc * s) + tc = 1 := by
  subst etc
  grind

/-- The derivative of the logarithm of the ammonia formation rate with respect to ln y, at fixed z, is −2 times the fraction of sites covered by N, y/(1 + y + z). -/
theorem log_ammonia_rate_sensitivity_to_nitrogen_ratio (y z : ℝ) (hy : 0 < y) (hz : 0 < z) :
    y * deriv (fun y ↦ log (1 / (1 + y + z) ^ 2)) y = (-2) * y / (1 + y + z) := by
  have hder : HasDerivAt (fun y ↦ log (1 / (1 + y + z) ^ 2)) _ y :=
    ((hasDerivAt_const _ 1).fun_div ((((hasDerivAt_id' _).const_add 1).add_const z).fun_pow 2) (by positivity)).log (by positivity)
  rw [hder.deriv]
  field_simp
  ring

/-- The derivative of the logarithm of the ammonia formation rate with respect to ln z, at fixed y, is −2 times the fraction of sites covered by NH, z/(1 + y + z). -/
theorem log_ammonia_rate_sensitivity_to_nh_ratio (y z : ℝ) (hy : 0 < y) (hz : 0 < z) :
    z * deriv (fun z ↦ log (1 / (1 + y + z) ^ 2)) z = (-2) * z / (1 + y + z) := by
  have hder : HasDerivAt (fun z ↦ log (1 / (1 + y + z) ^ 2)) _ z :=
    ((hasDerivAt_const _ 1).fun_div (((hasDerivAt_id' _).const_add (1 + y)).fun_pow 2) (by positivity)).log (by positivity)
  rw [hder.deriv]
  field_simp
  ring

end CoverageAndIsotopeEffectsInLangmuir
